import Mathlib

/-!
# Moiré fringe shift and overlay uncertainty for two grating targets

Two overlay targets consist of thin sinusoidal resist gratings over polysilicon gratings, with transmittances that multiply. Target A has resist pitch p and polysilicon pitch q, positive and unequal; target B has them exchanged. The resist is displaced by s and the polysilicon by t along +x, so the overlay is s − t. Imaging passes only the mean and the beat, whose period is Λ = pq/|q − p|. The zero-phase fringe crest lies where the two gratings' phases agree: at X_A = t + (s − t)q/(q − p) in A and X_B = t − (s − t)p/(q − p) in B. The relative shift is X_A − X_B = G(s − t), with gain G = (p + q)/(q − p). Independent fringe-phase errors of fixed standard deviation σ in each target give the overlay uncertainty σ_d = (√2σ/2π)·pq/(p + q).
-/

open Real

namespace MoirFringeShiftAndOverlayUncertainty

/-- At fixed pitches and polysilicon displacement, the derivative of the relative fringe shift X_A − X_B with respect to the resist displacement s is the gain (p + q)/(q − p). -/
theorem deriv_relative_shift_eq_gain (p q s t : ℝ) (hp : 0 < p) (hq : 0 < q) (hne : q - p ≠ 0) :
    deriv (fun s ↦ t + (s - t) * q / (q - p) - (t - (s - t) * p / (q - p))) s = (p + q) / (q - p) := by
  have hder : HasDerivAt (fun s ↦ t + (s - t) * q / (q - p) - (t - (s - t) * p / (q - p))) _ s :=
    (((((hasDerivAt_id' _).sub_const t).mul_const q).div_const (q - p)).const_add t).fun_sub (((((hasDerivAt_id' _).sub_const t).mul_const p).div_const (q - p)).const_sub t)
  rw [hder.deriv]
  ring

/-- The gain (p + q)/(q − p) equals 1 plus twice the pitch p divided by the pitch mismatch q − p. -/
theorem gain_eq_one_add_twice_pitch_over_mismatch (p q : ℝ) (hp : 0 < p) (hq : 0 < q) (hne : q - p ≠ 0) :
    (p + q) / (q - p) = 1 + 2 * p / (q - p) := by
  field_simp
  ring

/-- For the pitch factor pq/(p + q) of the overlay uncertainty, q times the derivative of its logarithm with respect to q, at fixed p, equals p/(p + q). -/
theorem log_sensitivity_of_uncertainty_pitch_factor (p q : ℝ) (hp : 0 < p) (hq : 0 < q) :
    q * deriv (fun q ↦ log (p * q / (p + q))) q = p / (p + q) := by
  have hder : HasDerivAt (fun q ↦ log (p * q / (p + q))) _ q :=
    (((hasDerivAt_id' _).const_mul p).fun_div ((hasDerivAt_id' _).const_add p) (by positivity)).log (by positivity)
  rw [hder.deriv]
  field_simp
  ring

end MoirFringeShiftAndOverlayUncertainty
